import Mathlib

/-!
# Shape deformation of a growing γ′ particle and supersaturation of the matrix

A nearly spherical γ′ particle of mean radius R grows in supersaturated Ni–Al by quasi-static diffusion in the matrix, with isotropic interfacial energy and local equilibrium at the interface. Its shape carries a small deformation proportional to the Legendre polynomial of degree l. The symbol x in the first theorem is R*/R, where R* is the critical nucleus radius. The logarithmic growth rates, to first order in the deformation, are 1 − x for the radius and (l − 1)(1 − x(1 + (l + 1)(l + 2)/2)) for the deformation amplitude, both in units of wD/R², where D is the diffusivity in the matrix.

The atomic fractions of Al are x1 far from the particle, x2 in the matrix at equilibrium with a flat interface, and x3 in the particle at that equilibrium. The supersaturation of the matrix is w = (x1 − x2)/(x3 − x2).
-/

open Real

namespace ShapeDeformationOfAGrowingParticle

/-- The logarithmic growth rate of the deformation amplitude minus that of the radius, in units of wD/R², equals l − 2 − x(l − 2 + (l − 1)(l + 1)(l + 2)/2). This difference is the logarithmic growth rate of the amplitude relative to the radius. -/
theorem relative_deformation_growth_rate (l x : ℝ) (hl : 0 < l) (hx : 0 < x) :
    (l - 1) * (1 - x * (1 + (l + 1) * (l + 2) / 2)) - (1 - x) = l - 2 - x * (l - 2 + (l - 1) * (l + 1) * (l + 2) / 2) := by
  ring

/-- The derivative of the supersaturation with respect to the equilibrium fraction x2 in the matrix, at fixed x1 and x3, is −w(1 − w)/(x1 − x2). -/
theorem deriv_supersaturation_wrt_matrix_equilibrium_fraction (x1 x2 x3 w : ℝ) (hx1 : 0 < x1) (hx2 : 0 < x2) (hx3 : 0 < x3) (hne : x3 - x2 ≠ 0)
    (hne1 : x1 - x2 ≠ 0) (ew : w = (x1 - x2) / (x3 - x2)) :
    deriv (fun x2 ↦ (x1 - x2) / (x3 - x2)) x2 = (-w) * (1 - w) / (x1 - x2) := by
  subst ew
  have hder : HasDerivAt (fun x2 ↦ (x1 - x2) / (x3 - x2)) _ x2 :=
    ((hasDerivAt_id' _).const_sub x1).fun_div ((hasDerivAt_id' _).const_sub x3) hne
  rw [hder.deriv]
  field_simp
  ring

/-- The derivative of the supersaturation with respect to the fraction x3 in the particle, at fixed x1 and x2, is −w/(x3 − x2). -/
theorem deriv_supersaturation_wrt_particle_fraction (x1 x2 x3 w : ℝ) (hx1 : 0 < x1) (hx2 : 0 < x2) (hx3 : 0 < x3) (hne : x3 - x2 ≠ 0)
    (ew : w = (x1 - x2) / (x3 - x2)) :
    deriv (fun x3 ↦ (x1 - x2) / (x3 - x2)) x3 = (-w) / (x3 - x2) := by
  subst ew
  have hder : HasDerivAt (fun x3 ↦ (x1 - x2) / (x3 - x2)) _ x3 :=
    (hasDerivAt_const _ (x1 - x2)).fun_div ((hasDerivAt_id' _).sub_const x2) hne
  rw [hder.deriv]
  field_simp
  ring

end ShapeDeformationOfAGrowingParticle
